import Mathlib

/-!
# Two zone-melting passes along a uniform rod

A molten zone travels twice, in the same direction, along a rod of constant cross-section with initially uniform solute concentration. Solid and melt have equal density, the melt is uniform, and solute neither diffuses in the solid nor crosses the surface. Each pass starts from solid, with the zone opened to full length at the head before freezing begins.

k is the constant segregation coefficient, the ratio of the concentration in the freezing solid to that in the melt. y is the distance from the head of the rod divided by the zone length. c1 and c2 are the concentrations in the solid at y after the first and second pass, divided by the initial concentration. head is the value of c2 at y = 0, as given by the solute balance over the first zone length. The profiles apply up to two zone lengths before the end of the rod.
-/

open Real

namespace TwoZoneMeltingPassesAlongA

/-- At y = 0, the formula for the concentration profile after the second pass gives the head value k − (1 − k)(1 − e^(−k)). -/
theorem second_pass_profile_at_head (k head : ℝ) (hk : 0 < k) (ehead : head = k - (1 - k) * (1 - exp (-k))) :
    1 - (1 - k) * exp ((-k) * 0) * (2 - exp (-k) + k * 0 * exp (-k)) = head := by
  subst ehead
  simp
  ring

/-- With the given profiles after the first and second pass, the second pass lowers the relative concentration at y by (1 − k) e^(−ky) [1 − e^(−k) + k y e^(−k)]. -/
theorem concentration_reduction_by_second_pass (k y c1 c2 : ℝ) (hk : 0 < k) (hy : 0 < y) (ec1 : c1 = 1 - (1 - k) * exp ((-k) * y))
    (ec2 : c2 = 1 - (1 - k) * exp ((-k) * y) * (2 - exp (-k) + k * y * exp (-k))) :
    c1 - c2 = (1 - k) * exp ((-k) * y) * (1 - exp (-k) + k * y * exp (-k)) := by
  subst ec2 ec1
  ring

/-- The derivative with respect to y of the reduction c1 − c2 is k (1 − k) e^(−ky) [2 e^(−k) − 1 − k y e^(−k)]. -/
theorem deriv_of_concentration_reduction (k y : ℝ) (hk : 0 < k) (hy : 0 < y) :
    deriv (fun y ↦ 1 - (1 - k) * exp ((-k) * y) - (1 - (1 - k) * exp ((-k) * y) * (2 - exp (-k) + k * y * exp (-k)))) y = k * (1 - k) * exp ((-k) * y) * (2 * exp (-k) - 1 - k * y * exp (-k)) := by
  have hder : HasDerivAt (fun y ↦ 1 - (1 - k) * exp ((-k) * y) - (1 - (1 - k) * exp ((-k) * y) * (2 - exp (-k) + k * y * exp (-k)))) _ y :=
    ((((hasDerivAt_id' _).const_mul (-k)).exp.const_mul (1 - k)).const_sub 1).fun_sub (((((hasDerivAt_id' _).const_mul (-k)).exp.const_mul (1 - k)).fun_mul ((((hasDerivAt_id' _).const_mul k).mul_const (exp (-k))).const_add (2 - exp (-k)))).const_sub 1)
  rw [hder.deriv]
  ring

end TwoZoneMeltingPassesAlongA
